import Mathlib

/-!
# Lower flammability limit and flame temperature of mixed fuels in air

Fuel mixed with air at temperature T₀ burns completely, at constant pressure and without heat loss; the gases are ideal. At the lower limit the flame temperature is T₁ > T₀, the same for two fuels alone and mixed.

u is the mole fraction of all fuel in the unburned gas; w and 1 − w are the shares of fuels 1 and 2 in the fuel. hh is the heat that warms one mole of air from T₀ to T₁. q1 and q2 are the heats released per mole of fuel at T₀, minus the heat that warms the products from T₀ to T₁, plus that for the oxygen consumed. Fuel i alone has the limit hh/(hh + qi).

For constant heat capacities, cc is that of air per mole, q the heat released per mole of fuel, and g the heat capacity of its products minus that of the oxygen consumed.
-/

open Real

namespace LowerFlammabilityLimitAndFlameTemperature

/-- The limit of the mixed fuel from the reciprocal rule, 1/(w/L₁ + (1 − w)/L₂) with Lᵢ = hh/(hh + qi), equals hh/(hh + w q1 + (1 − w) q2), the fuel fraction at which the heat balance of the mixture closes at T₁. -/
theorem reciprocal_rule_eq_heat_balance_limit (w q1 q2 hh : ℝ) (hw : 0 < w) (hq1 : 0 < q1) (hq2 : 0 < q2) (hhh : 0 < hh)
    (hne : w * (hh + q1) / hh + (1 - w) * (hh + q2) / hh ≠ 0)
    (hne1 : hh + w * q1 + (1 - w) * q2 ≠ 0) :
    1 / (w * (hh + q1) / hh + (1 - w) * (hh + q2) / hh) = hh / (hh + w * q1 + (1 - w) * q2) := by
  grind

/-- Per mole of unburned gas, the heat supplied minus the heat needed to reach T₁ equals hh (u/L_mix − 1), where 1/L_mix is the sum of the reciprocal single-fuel limits weighted with the fuel shares. -/
theorem heat_surplus_eq_air_heat_mul_limit_ratio_sub_one (u w q1 q2 hh : ℝ) (hu : 0 < u) (hw : 0 < w) (hq1 : 0 < q1) (hq2 : 0 < q2) (hhh : 0 < hh) :
    u * (w * q1 + (1 - w) * q2) - (1 - u) * hh = hh * (u * (w * (hh + q1) / hh + (1 - w) * (hh + q2) / hh) - 1) := by
  field_simp
  ring

/-- With constant heat capacities, the flame temperature rise u q/((1 − u) cc + u g) has the derivative q cc/((1 − u) cc + u g)² with respect to the fuel fraction u. -/
theorem deriv_flame_temperature_rise_wrt_fuel_fraction (u cc g q : ℝ) (hu : 0 < u) (hcc : 0 < cc) (hg : 0 < g) (hq : 0 < q)
    (hne : (1 - u) * cc + u * g ≠ 0) (hne1 : ((1 - u) * cc + u * g) ^ 2 ≠ 0) :
    deriv (fun u ↦ u * q / ((1 - u) * cc + u * g)) u = q * cc / ((1 - u) * cc + u * g) ^ 2 := by
  have hder : HasDerivAt (fun u ↦ u * q / ((1 - u) * cc + u * g)) _ u :=
    ((hasDerivAt_id' _).mul_const q).fun_div ((((hasDerivAt_id' _).const_sub 1).mul_const cc).fun_add ((hasDerivAt_id' _).mul_const g)) hne
  rw [hder.deriv]
  ring

end LowerFlammabilityLimitAndFlameTemperature
